import Mathlib

/-!
# Inductor discharge through an avalanche diode

An ideal supply of voltage U, an inductor of constant inductance Ls and a reverse-biased diode form a loop without capacitance or series resistance. A closed switch in parallel with the diode carries the inductor current. At time t = 0 the switch opens, and the inductor current, which then has the value Jc, passes through the diode in avalanche and falls to zero. D is the avalanche voltage of the diode in the limit of zero current minus the supply voltage. In the first theorem the avalanche voltage is constant, U + D. In the second it rises linearly with the current i, as U + D + r·i, where r is the avalanche resistance. All these quantities are positive.
-/

open Real

namespace InductorDischargeThroughAnAvalancheDiode

/-- The linearly falling current Jc − D·t/Ls satisfies Kirchhoff's voltage law for the loop: the inductance times the time derivative of the current equals the supply voltage U minus the constant avalanche voltage U + D. -/
theorem linear_current_satisfies_voltage_law (Ls Jc U D t : ℝ) (hLs : 0 < Ls) (hJc : 0 < Jc) (hU : 0 < U) (hD : 0 < D) (ht : 0 < t) :
    Ls * deriv (fun t ↦ Jc - D * t / Ls) t = U - (U + D) := by
  have hder : HasDerivAt (fun t ↦ Jc - D * t / Ls) _ t :=
    (((hasDerivAt_id' _).const_mul D).div_const Ls).const_sub Jc
  rw [hder.deriv]
  field_simp
  ring

/-- For an avalanche voltage linear in the current, the derivative of the closed expression for the energy absorbed by the diode with respect to the initial current Jc is Ls·Jc·(U + D + r·Jc)/(D + r·Jc). -/
theorem deriv_absorbed_energy_wrt_initial_current (Ls Jc U D r : ℝ) (hLs : 0 < Ls) (hJc : 0 < Jc) (hU : 0 < U) (hD : 0 < D) (hr : 0 < r) :
    deriv (fun Jc ↦ Ls * Jc ^ 2 / 2 + Ls * U * (Jc / r - D / r ^ 2 * log (1 + r * Jc / D))) Jc = Ls * Jc * (U + D + r * Jc) / (D + r * Jc) := by
  have hder : HasDerivAt (fun Jc ↦ Ls * Jc ^ 2 / 2 + Ls * U * (Jc / r - D / r ^ 2 * log (1 + r * Jc / D))) _ Jc :=
    ((((hasDerivAt_id' _).fun_pow 2).const_mul Ls).div_const 2).fun_add ((((hasDerivAt_id' _).div_const r).fun_sub ((((((hasDerivAt_id' _).const_mul r).div_const D).const_add 1).log (by positivity)).const_mul (D / r ^ 2))).const_mul (Ls * U))
  rw [hder.deriv]
  field_simp
  ring

end InductorDischargeThroughAnAvalancheDiode
